import Mathlib

/-!
# Silicon transport by its chlorides in a sealed tube

Solid silicon reacts with its tetrachloride by Si + SiCl₄ ⇌ 2 SiCl₂. An ideal gas of the two chlorides reaches equilibrium with pure silicon at a hot source, moves to a colder substrate with its chlorine content unchanged, and reaches equilibrium there at the same total pressure P. The deposited fraction is the share of the silicon in the hot gas that is deposited at the substrate.

The mole fraction of SiCl₂ is v at the source and y at the substrate. The equilibrium constant p(SiCl₂)²/p(SiCl₄) is K_h at the source and K_c at the substrate. A common parameter t scales two ratios: P/K_h = p1·t and √(K_c/P) = q1·t, with p1 and q1 positive constants.
-/

open Real

namespace SiliconTransportByItsChloridesIn

/-- One minus the quotient of the Si/Cl ratios at substrate and source, 1/(4 − 2y) and 1/(4 − 2v), equals (v − y)/(2 − y). -/
theorem deposited_fraction_from_si_cl_ratios (y v : ℝ) (hy : 0 < y) (hv : 0 < v) (hne : 1 / (4 - 2 * v) ≠ 0) (hne1 : 4 - 2 * y ≠ 0)
    (hne2 : 4 - 2 * v ≠ 0) (hne3 : 2 - y ≠ 0) :
    1 - 1 / (4 - 2 * y) / (1 / (4 - 2 * v)) = (v - y) / (2 - y) := by
  field_simp
  ring

/-- With the equilibrium mole fractions at both ends written in terms of P/K_h = p1·t and √(K_c/P) = q1·t, the deposited fraction has the derivative −p1/2 − q1/4 with respect to t at t = 0. -/
theorem deriv_deposited_fraction_intermediate_pressure (p1 q1 : ℝ) (hp1 : 0 < p1) (hq1 : 0 < q1)
    (hne : 2 - (q1 * 0 * √(1 + (q1 * 0) ^ 2 / 4) - (q1 * 0) ^ 2 / 2) ≠ 0)
    (hne1 : 1 + √(1 + 4 * (p1 * 0)) ≠ 0) :
    deriv (fun t ↦ (2 / (1 + √(1 + 4 * (p1 * t))) - (q1 * t * √(1 + (q1 * t) ^ 2 / 4) - (q1 * t) ^ 2 / 2)) / (2 - (q1 * t * √(1 + (q1 * t) ^ 2 / 4) - (q1 * t) ^ 2 / 2))) 0 = (-p1) / 2 - q1 / 4 := by
  have hder : HasDerivAt (fun t ↦ (2 / (1 + √(1 + 4 * (p1 * t))) - (q1 * t * √(1 + (q1 * t) ^ 2 / 4) - (q1 * t) ^ 2 / 2)) / (2 - (q1 * t * √(1 + (q1 * t) ^ 2 / 4) - (q1 * t) ^ 2 / 2))) _ 0 :=
    (((hasDerivAt_const _ 2).fun_div ((((((hasDerivAt_id' _).const_mul p1).const_mul 4).const_add 1).sqrt (by positivity)).const_add 1) (by positivity)).fun_sub ((((hasDerivAt_id' _).const_mul q1).fun_mul ((((((hasDerivAt_id' _).const_mul q1).fun_pow 2).div_const 4).const_add 1).sqrt (by positivity))).fun_sub ((((hasDerivAt_id' _).const_mul q1).fun_pow 2).div_const 2))).fun_div (((((hasDerivAt_id' _).const_mul q1).fun_mul ((((((hasDerivAt_id' _).const_mul q1).fun_pow 2).div_const 4).const_add 1).sqrt (by positivity))).fun_sub ((((hasDerivAt_id' _).const_mul q1).fun_pow 2).div_const 2)).const_sub 2) (by positivity)
  rw [hder.deriv]
  simp
  ring

end SiliconTransportByItsChloridesIn
